import Mathlib

/-!
# Back-action on the quadratures of an optomechanical oscillator under two-tone monitoring

A mechanical mode of a silicon optomechanical crystal is an undamped oscillator with mass M, angular frequency w, position x and momentum p, under a force f at time t. Its quadratures are X₁ = x·cos(wt) − p·sin(wt)/(Mw) and X₂ = x·sin(wt) + p·cos(wt)/(Mw); here x, p, f are real numbers.

A cavity with energy decay rate k and vacuum input, driven by two equal tones detuned by ±w, monitors X₁ with linearised coupling G. Its amplitude noise has correlation exp(−ku/2) at delay u. With Γ(ω) = G²k/(ω² + k²/4), gzero = Γ(0)/G² and gtwo = Γ(2w)/G². Jc stands for ∫₀^∞ exp(−ku/2)·cos(2wu) du, entered as minus an antiderivative at u = 0. For kt ≫ 1, the period-averaged growth rate of Var X₁ is taken as G²x_z²·8·Jc/2, where x_z is the zero-point length.
-/

open Real

namespace BackActionOnTheQuadraturesOf

/-- With dx/dt = p/M and dp/dt = f − Mw²x, the total time derivative of X₁, written out by the chain rule, equals −f·sin(wt)/(Mw). -/
theorem first_quadrature_rate_under_force (x p f t w M : ℝ) (ht : 0 < t) (hw : 0 < w) (hM : 0 < M) :
    deriv (fun t ↦ x * cos (w * t) - p * sin (w * t) / (M * w)) t + deriv (fun x ↦ x * cos (w * t) - p * sin (w * t) / (M * w)) x * p / M + deriv (fun p ↦ x * cos (w * t) - p * sin (w * t) / (M * w)) p * (f - M * w ^ 2 * x) = (-f) * sin (w * t) / (M * w) := by
  have hder1 : HasDerivAt (fun t ↦ x * cos (w * t) - p * sin (w * t) / (M * w)) _ t :=
    (((hasDerivAt_id' _).const_mul w).cos.const_mul x).fun_sub ((((hasDerivAt_id' _).const_mul w).sin.const_mul p).div_const (M * w))
  have hder2 : HasDerivAt (fun x ↦ x * cos (w * t) - p * sin (w * t) / (M * w)) _ x :=
    ((hasDerivAt_id' _).mul_const (cos (w * t))).sub_const (p * sin (w * t) / (M * w))
  have hder3 : HasDerivAt (fun p ↦ x * cos (w * t) - p * sin (w * t) / (M * w)) _ p :=
    (((hasDerivAt_id' _).mul_const (sin (w * t))).div_const (M * w)).const_sub (x * cos (w * t))
  rw [hder1.deriv, hder2.deriv, hder3.deriv]
  field_simp
  ring

/-- With dx/dt = p/M and dp/dt = f − Mw²x, the total time derivative of X₂, written out by the chain rule, equals f·cos(wt)/(Mw). -/
theorem second_quadrature_rate_under_force (x p f t w M : ℝ) (ht : 0 < t) (hw : 0 < w) (hM : 0 < M) :
    deriv (fun t ↦ x * sin (w * t) + p * cos (w * t) / (M * w)) t + deriv (fun x ↦ x * sin (w * t) + p * cos (w * t) / (M * w)) x * p / M + deriv (fun p ↦ x * sin (w * t) + p * cos (w * t) / (M * w)) p * (f - M * w ^ 2 * x) = f * cos (w * t) / (M * w) := by
  have hder1 : HasDerivAt (fun t ↦ x * sin (w * t) + p * cos (w * t) / (M * w)) _ t :=
    (((hasDerivAt_id' _).const_mul w).sin.const_mul x).fun_add ((((hasDerivAt_id' _).const_mul w).cos.const_mul p).div_const (M * w))
  have hder2 : HasDerivAt (fun x ↦ x * sin (w * t) + p * cos (w * t) / (M * w)) _ x :=
    ((hasDerivAt_id' _).mul_const (sin (w * t))).add_const (p * cos (w * t) / (M * w))
  have hder3 : HasDerivAt (fun p ↦ x * sin (w * t) + p * cos (w * t) / (M * w)) _ p :=
    (((hasDerivAt_id' _).mul_const (cos (w * t))).div_const (M * w)).const_add (x * sin (w * t))
  rw [hder1.deriv, hder2.deriv, hder3.deriv]
  field_simp
  ring

/-- For positive delay u, the function exp(−ku/2)·(2w·sin(2wu) − (k/2)·cos(2wu))/(k²/4 + 4w²) is an antiderivative in u of the cavity noise correlation exp(−ku/2) times cos(2wu). -/
theorem antiderivative_of_noise_correlation_times_cos (u w k : ℝ) (hu : 0 < u) (hw : 0 < w) (hk : 0 < k) :
    deriv (fun u ↦ exp ((-k) * u / 2) * (2 * w * sin (2 * w * u) - k / 2 * cos (2 * w * u)) / (k ^ 2 / 4 + 4 * w ^ 2)) u = exp ((-k) * u / 2) * cos (2 * w * u) := by
  have hder : HasDerivAt (fun u ↦ exp ((-k) * u / 2) * (2 * w * sin (2 * w * u) - k / 2 * cos (2 * w * u)) / (k ^ 2 / 4 + 4 * w ^ 2)) _ u :=
    ((((hasDerivAt_id' _).const_mul (-k)).div_const 2).exp.fun_mul ((((hasDerivAt_id' _).const_mul (2 * w)).sin.const_mul (2 * w)).fun_sub (((hasDerivAt_id' _).const_mul (2 * w)).cos.const_mul (k / 2)))).div_const (k ^ 2 / 4 + 4 * w ^ 2)
  rw [hder.deriv]
  field_simp
  ring

/-- For positive delay u, the function −exp(−ku/2)·((k/2)·sin(2wu) + 2w·cos(2wu))/(k²/4 + 4w²) is an antiderivative in u of the cavity noise correlation exp(−ku/2) times sin(2wu). -/
theorem antiderivative_of_noise_correlation_times_sin (u w k : ℝ) (hu : 0 < u) (hw : 0 < w) (hk : 0 < k) :
    deriv (fun u ↦ (-exp ((-k) * u / 2)) * (k / 2 * sin (2 * w * u) + 2 * w * cos (2 * w * u)) / (k ^ 2 / 4 + 4 * w ^ 2)) u = exp ((-k) * u / 2) * sin (2 * w * u) := by
  have hder : HasDerivAt (fun u ↦ (-exp ((-k) * u / 2)) * (k / 2 * sin (2 * w * u) + 2 * w * cos (2 * w * u)) / (k ^ 2 / 4 + 4 * w ^ 2)) _ u :=
    ((((hasDerivAt_id' _).const_mul (-k)).div_const 2).exp.fun_neg.fun_mul ((((hasDerivAt_id' _).const_mul (2 * w)).sin.const_mul (k / 2)).fun_add (((hasDerivAt_id' _).const_mul (2 * w)).cos.const_mul (2 * w)))).div_const (k ^ 2 / 4 + 4 * w ^ 2)
  rw [hder.deriv]
  field_simp
  ring

/-- With Jc equal to minus the above antiderivative of exp(−ku/2)·cos(2wu) at u = 0, the expression 8·Jc/2 for the growth rate of Var X₁ in units of G²x_z² equals 2·gtwo, that is 2Γ(2w)/G². -/
theorem first_quadrature_variance_rate_coefficient (w k Jc gtwo : ℝ) (hw : 0 < w) (hk : 0 < k)
    (eJc : Jc = -(exp ((-k) * 0 / 2) * (2 * w * sin (2 * w * 0) - k / 2 * cos (2 * w * 0)) / (k ^ 2 / 4 + 4 * w ^ 2)))
    (egtwo : gtwo = k / (4 * w ^ 2 + k ^ 2 / 4)) :
    8 * Jc / 2 = 2 * gtwo := by
  subst egtwo eJc
  simp
  ring

/-- The ratio Γ(2w)/Γ(0) of the cavity noise rates at twice the mechanical frequency and at zero frequency equals k²/(k² + 16w²). -/
theorem ratio_of_noise_rates_at_twice_frequency_and_zero (w k gtwo gzero : ℝ) (hw : 0 < w) (hk : 0 < k)
    (egtwo : gtwo = k / (4 * w ^ 2 + k ^ 2 / 4)) (egzero : gzero = 4 / k) :
    gtwo / gzero = k ^ 2 / (k ^ 2 + 16 * w ^ 2) := by
  subst egzero egtwo
  field_simp
  ring

end BackActionOnTheQuadraturesOf
